import Mathlib

/-!
# Dissolution valence from the mass change in displacement plating

Ions (valence nn, molar mass Mn) plate onto a substrate (molar mass Ms) dissolving with mean charge zz, at open circuit without capacitance; only metal is weighed. Nn, Ngen: amount deposited; dmgen: mass change; mq: mass change per amount deposited (alongside zfull, total mass change); zmu, zfull: the mass reading nn·Ms/(Mn − mass change/amount deposited); Na, Nb: amounts leaving singly, doubly charged; Qs: stored-charge increase; Qr: side-reduction electrons.

Model: silver deposits at constant flux on copper, which oxidises to initially absent adsorbed Cu(I); this desorbs or oxidises to Cu²⁺. The units are the coverage equalising both oxidation rates and the inverse desorption constant. sv, ss: silver flux; pv, ps: steady coverage, also steady Cu²⁺ fraction; y: steady Cu²⁺/Cu⁺ ratio; gs: coverage; taus: time; qs: constant in d(gs)/d(taus) = (ps−gs)(qs+gs)/(1+gs); U = −ln(1−gs/ps); Vs = ln(1+gs/qs); NSs, NTs: copper dissolved in total and as Cu²⁺.
-/

open Real

namespace DissolutionValenceFromTheMassChange

/-- When the electron balance makes the amount of dissolved substrate nn·Nn/zz, the mass reading equals the mean charge zz of the departing ions. -/
theorem mass_reading_eq_dissolution_valence (nn Mn Ms Nn zz : ℝ) (hnn : 0 < nn) (hMn : 0 < Mn) (hMs : 0 < Ms) (hNn : 0 < Nn)
    (hzz : 0 < zz) (hne : Mn - (Nn * Mn - Ms * nn * Nn / zz) / Nn ≠ 0) :
    nn * Ms / (Mn - (Nn * Mn - Ms * nn * Nn / zz) / Nn) = zz := by
  field_simp
  ring

/-- When the electron balance includes stored charge Qs and a side reduction Qr, the mass reading equals the mean charge (Na + 2Nb)/(Na + Nb) of the departing ions plus (Qs − Qr)/(Na + Nb). -/
theorem mass_reading_with_stored_charge_and_side_reduction (nn Mn Ms Na Nb Qs Qr Ngen dmgen : ℝ) (hnn : 0 < nn) (hMn : 0 < Mn) (hMs : 0 < Ms)
    (hNa : 0 < Na) (hNb : 0 < Nb) (hQs : 0 < Qs) (hQr : 0 < Qr) (hne : Mn - dmgen / Ngen ≠ 0)
    (hne1 : Ngen ≠ 0) (eNgen : Ngen = (Na + 2 * Nb + Qs - Qr) / nn)
    (edmgen : dmgen = Ngen * Mn - (Na + Nb) * Ms) :
    nn * Ms / (Mn - dmgen / Ngen) = (Na + 2 * Nb) / (Na + Nb) + (Qs - Qr) / (Na + Nb) := by
  subst edmgen eNgen
  grind

/-- With ps = y/(1 + y), qs = 1 + 2y and ss = ps·qs, the condition qs − ps = 1 + ss for factorising the rate equation of the coverage holds. -/
theorem branching_ratio_parametrisation_meets_factorisation_condition (y ps qs ss : ℝ) (hy : 0 < y) (eps : ps = y / (1 + y)) (eqs : qs = 1 + 2 * y)
    (ess : ss = ps * qs) :
    qs - ps = 1 + ss := by
  subst ess eqs eps
  field_simp
  ring

/-- Given the closed form of the steady Cu²⁺ fraction pv, the steady valence 1 + pv equals (1 − sv + √(sv² + 6sv + 1))/2. -/
theorem steady_valence_in_terms_of_silver_flux (sv pv : ℝ) (hsv : 0 < sv) (epv : pv = (√(sv ^ 2 + 6 * sv + 1) - 1 - sv) / 2) :
    1 + pv = (1 - sv + √(sv ^ 2 + 6 * sv + 1)) / 2 := by
  subst epv
  ring

/-- The closed-form start-up expressions satisfy the electron balance: the silver deposited, ss·taus, equals the total copper dissolved plus the copper dissolved as Cu²⁺ plus the adsorbed Cu(I). -/
theorem startup_electron_balance (y U ps gs qs Vs ss NSs NTs taus : ℝ) (hy : 0 < y) (hU : 0 < U) (eps : ps = y / (1 + y))
    (egs : gs = ps * (1 - exp (-U))) (eqs : qs = 1 + 2 * y) (eVs : Vs = log (1 + gs / qs))
    (ess : ss = ps * qs) (eNSs : NSs = ss * (U + Vs) / (ps + qs) - gs)
    (eNTs : NTs = ss * (ps * U - qs * Vs) / (ps + qs))
    (etaus : taus = ((1 + ps) * U + (1 - qs) * Vs) / (ps + qs)) :
    ss * taus = NSs + NTs + gs := by
  subst etaus eNTs eNSs ess eVs eqs egs eps
  ring

/-- For the closed-form start-up expressions, the copper dissolved as Cu²⁺ minus the steady fraction ps of all dissolved copper equals ps·gs − ss·Vs. -/
theorem startup_divalent_copper_minus_steady_share (y U ps gs qs Vs ss NSs NTs : ℝ) (hy : 0 < y) (hU : 0 < U) (eps : ps = y / (1 + y))
    (egs : gs = ps * (1 - exp (-U))) (eqs : qs = 1 + 2 * y) (eVs : Vs = log (1 + gs / qs))
    (ess : ss = ps * qs) (eNSs : NSs = ss * (U + Vs) / (ps + qs) - gs)
    (eNTs : NTs = ss * (ps * U - qs * Vs) / (ps + qs)) :
    NTs - ps * NSs = ps * gs - ss * Vs := by
  subst eNTs eNSs ess eVs eqs egs eps
  field_simp
  ring

/-- For the closed-form start-up expressions, the silver deposited minus the steady valence 1 + ps times the copper dissolved equals (1 + ps)·gs − ss·Vs. -/
theorem startup_deposit_minus_steady_valence_times_dissolved_copper (y U ps gs qs Vs ss NSs taus : ℝ) (hy : 0 < y) (hU : 0 < U) (eps : ps = y / (1 + y))
    (egs : gs = ps * (1 - exp (-U))) (eqs : qs = 1 + 2 * y) (eVs : Vs = log (1 + gs / qs))
    (ess : ss = ps * qs) (eNSs : NSs = ss * (U + Vs) / (ps + qs) - gs)
    (etaus : taus = ((1 + ps) * U + (1 - qs) * Vs) / (ps + qs)) :
    ss * taus - (1 + ps) * NSs = (1 + ps) * gs - ss * Vs := by
  subst etaus eNSs ess eVs eqs egs eps
  field_simp
  ring

/-- With no change in stored charge and a side reduction taking the fraction φ = Qr/(nn·Nn + Qr) of the electrons released, the mass reading equals (1 − φ)·zz. -/
theorem side_reduction_scales_mass_reading (nn Mn Ms Nn zz Qr : ℝ) (hnn : 0 < nn) (hMn : 0 < Mn) (hMs : 0 < Ms) (hNn : 0 < Nn)
    (hzz : 0 < zz) (hQr : 0 < Qr) (hne : Mn - (Nn * Mn - Ms * (nn * Nn + Qr) / zz) / Nn ≠ 0) :
    nn * Ms / (Mn - (Nn * Mn - Ms * (nn * Nn + Qr) / zz) / Nn) = (1 - Qr / (nn * Nn + Qr)) * zz := by
  field_simp
  ring

/-- The derivative of the mass reading zmu with respect to mq, the mass change per amount deposited, is zmu²/(nn·Ms). -/
theorem mass_reading_derivative_wrt_mass_change_per_mole (nn Mn Ms mq zmu : ℝ) (hnn : 0 < nn) (hMn : 0 < Mn) (hMs : 0 < Ms) (hmq : 0 < mq)
    (hne : Mn - mq ≠ 0) (ezmu : zmu = nn * Ms / (Mn - mq)) :
    deriv (fun mq ↦ nn * Ms / (Mn - mq)) mq = zmu ^ 2 / (nn * Ms) := by
  subst ezmu
  have hder : HasDerivAt (fun mq ↦ nn * Ms / (Mn - mq)) _ mq :=
    (hasDerivAt_const _ (nn * Ms)).fun_div ((hasDerivAt_id' _).const_sub Mn) hne
  rw [hder.deriv]
  field_simp
  ring

/-- The relative sensitivity (mq/zmu)·d(zmu)/d(mq) of the mass reading to the mass change per amount deposited is zmu·Mn/(nn·Ms) − 1. -/
theorem mass_reading_relative_sensitivity_to_mass_change_per_mole (nn Mn Ms mq zmu : ℝ) (hnn : 0 < nn) (hMn : 0 < Mn) (hMs : 0 < Ms) (hmq : 0 < mq)
    (hne : Mn - mq ≠ 0) (hne1 : zmu ≠ 0) (ezmu : zmu = nn * Ms / (Mn - mq)) :
    mq * deriv (fun mq ↦ nn * Ms / (Mn - mq)) mq / zmu = zmu * Mn / (nn * Ms) - 1 := by
  subst ezmu
  have hder : HasDerivAt (fun mq ↦ nn * Ms / (Mn - mq)) _ mq :=
    (hasDerivAt_const _ (nn * Ms)).fun_div ((hasDerivAt_id' _).const_sub Mn) hne
  rw [hder.deriv]
  field_simp
  ring

/-- At fixed total mass change, here written mq, the relative sensitivity (Nn/zfull)·d(zfull)/d(Nn) of the mass reading to the amount deposited is −(zfull·Mn/(nn·Ms) − 1). -/
theorem mass_reading_relative_sensitivity_to_amount_deposited (nn Mn Ms Nn mq zfull : ℝ) (hnn : 0 < nn) (hMn : 0 < Mn) (hMs : 0 < Ms) (hNn : 0 < Nn)
    (hmq : 0 < mq) (hne : Mn - mq / Nn ≠ 0) (hne1 : zfull ≠ 0)
    (ezfull : zfull = nn * Ms / (Mn - mq / Nn)) :
    Nn * deriv (fun Nn ↦ nn * Ms / (Mn - mq / Nn)) Nn / zfull = -(zfull * Mn / (nn * Ms) - 1) := by
  subst ezfull
  have hder : HasDerivAt (fun Nn ↦ nn * Ms / (Mn - mq / Nn)) _ Nn :=
    (hasDerivAt_const _ (nn * Ms)).fun_div (((hasDerivAt_const _ mq).fun_div (hasDerivAt_id' _) (by positivity)).const_sub Mn) hne
  rw [hder.deriv]
  grind

end DissolutionValenceFromTheMassChange
